import Mathlib

/-!
# Local exponent of the 4s–4p emission energy in copper-like ions

A copper-like ion is modelled as one valence electron outside a closed core. Its s and p levels with the same principal quantum number n have the nonrelativistic energies −(q − u)²/(2n²) and −(q − v)²/(2n²) in hartrees, up to a common term. Here q is the nuclear charge number, and u and v are the screening constants of s and p.

The screened charge is x = q − (u + v)/2. With the leading relativistic correction, taken for both levels in the Coulomb field of charge x, the line 4s₁/₂–4p₃/₂ has the emission energy a x + b x⁴, and the line 4s₁/₂–4p₁/₂ has a x. The coefficients a and b are positive and constant along the isoelectronic sequence. The symbol pp stands for (1 + 4r)/(1 + r), where r = b x³/a is the ratio of the two energy terms.
-/

open Real

namespace LocalExponentOfTheSP

/-- The nonrelativistic energy difference between the p and s levels of the same n, in hartrees, is the difference of their screening constants times the screened charge, divided by n². -/
theorem nonrelativistic_s_p_difference_linear_in_screened_charge (n q u v : ℝ) (hn : 0 < n) (hq : 0 < q) (hu : 0 < u) (hv : 0 < v) :
    ((q - u) ^ 2 - (q - v) ^ 2) / (2 * n ^ 2) = (v - u) * (q - (u + v) / 2) / n ^ 2 := by
  ring

/-- The logarithmic derivative of the emission energy a x + b x⁴ with respect to ln x is (1 + 4r)/(1 + r), where r is the ratio of the fourth-power term to the linear term. -/
theorem local_exponent_from_ratio_of_energy_terms (x a b pp : ℝ) (hx : 0 < x) (ha : 0 < a) (hb : 0 < b)
    (epp : pp = (1 + 4 * b * x ^ 3 / a) / (1 + b * x ^ 3 / a)) :
    x * deriv (fun x ↦ log (a * x + b * x ^ 4)) x = pp := by
  subst epp
  have hder : HasDerivAt (fun x ↦ log (a * x + b * x ^ 4)) _ x :=
    (((hasDerivAt_id' _).const_mul a).fun_add (((hasDerivAt_id' _).fun_pow 4).const_mul b)).log (by positivity)
  rw [hder.deriv]
  field_simp
  ring

/-- The local exponent pp of the line 4s₁/₂–4p₃/₂ equals 4 minus three times the ratio of the 4s₁/₂–4p₁/₂ energy to the 4s₁/₂–4p₃/₂ energy. -/
theorem local_exponent_from_two_line_energies (x a b pp : ℝ) (hx : 0 < x) (ha : 0 < a) (hb : 0 < b)
    (epp : pp = (1 + 4 * b * x ^ 3 / a) / (1 + b * x ^ 3 / a)) :
    4 - 3 * a * x / (a * x + b * x ^ 4) = pp := by
  subst epp
  field_simp
  ring

end LocalExponentOfTheSP
